import Mathlib

/-!
# Weights of the hyperfine transition in an s₁/₂ ground state

An atom or ion has one unpaired s electron (spin S = 1/2) and nuclear spin I, written q in the theorems. The total spin F = I + S labels two hyperfine levels, F₊ = q + 1/2 and F₋ = q − 1/2. The blackbody Zeeman shift of their interval involves the weights w₊ and w₋: the squared matrix elements of the electron spin from a state of the upper or lower level, summed over the three components and all states of the other level. Two facts are taken as premises. The sum over the final states of both levels is ⟨S²⟩ = 3/4. By the projection theorem, the electron spin acts within a level as ±F/(2q + 1). Hence w± = 3/4 − F±(F± + 1)/(2q + 1)². The theorems simplify these two expressions for real q > 0.
-/

open Real

namespace WeightsOfTheHyperfineTransitionIn

/-- For the upper level, where F₊(F₊ + 1) = (q + 1/2)(q + 3/2), the weight w₊ = 3/4 − F₊(F₊ + 1)/(2q + 1)² equals q/(2q + 1). -/
theorem upper_hyperfine_level_transition_weight (q : ℝ) (hq : 0 < q) :
    3 / 4 - (q + 1 / 2) * (q + 3 / 2) / (2 * q + 1) ^ 2 = q / (2 * q + 1) := by
  field_simp
  ring

/-- For the lower level, where F₋(F₋ + 1) = (q − 1/2)(q + 1/2), the weight w₋ = 3/4 − F₋(F₋ + 1)/(2q + 1)² equals (q + 1)/(2q + 1). -/
theorem lower_hyperfine_level_transition_weight (q : ℝ) (hq : 0 < q) :
    3 / 4 - (q - 1 / 2) * (q + 1 / 2) / (2 * q + 1) ^ 2 = (q + 1) / (2 * q + 1) := by
  field_simp
  ring

end WeightsOfTheHyperfineTransitionIn
